import Mathlib

/-!
# Charge-transfer satellites in core photoemission and core absorption

A metal site has hh equivalent d holes, and each empty d orbital hybridises with its own filled ligand orbital through the hopping sT. In the ground state, moving the first electron from a ligand orbital to the d shell costs sD. Each pair of d electrons repels with energy sU, and a core hole lowers the energy of each d electron by sQ. The first transfer therefore costs sD − sQ in the final state of photoemission, where the core electron leaves the site, and sD + sU − sQ in that of absorption, where it enters the d shell. The satellite ratio is the weight of the ligand-hole line divided by that of the ionic line, taken to lowest order in small sT with weights as squared overlaps. Multiplet splittings, ligand bandwidth and lifetime broadening are neglected.
-/

open Real

namespace ChargeTransferSatellitesInCorePhotoemission

/-- The photoemission satellite ratio, written with the squared difference of the inverse transfer costs in the final and ground states, equals hh·sT²·sQ² / (sD²·(sD − sQ)²). -/
theorem photoemission_satellite_ratio_closed_form (sD sQ sT hh : ℝ) (hsD : 0 < sD) (hsQ : 0 < sQ) (hsT : 0 < sT) (hhh : 0 < hh)
    (hne : sD - sQ ≠ 0) (hne1 : sD ^ 2 * (sD - sQ) ^ 2 ≠ 0) :
    hh * sT ^ 2 * (1 / (sD - sQ) - 1 / sD) ^ 2 = hh * sT ^ 2 * sQ ^ 2 / (sD ^ 2 * (sD - sQ) ^ 2) := by
  field_simp
  ring

/-- For absorption, the squared difference of the inverse transfer costs in the final and ground states equals (sQ − sU)² / (sD²·(sD + sU − sQ)²). -/
theorem absorption_inverse_cost_difference_sq (sD sU sQ : ℝ) (hsD : 0 < sD) (hsU : 0 < sU) (hsQ : 0 < sQ) (hne : sD + sU - sQ ≠ 0)
    (hne1 : sD ^ 2 * (sD + sU - sQ) ^ 2 ≠ 0) :
    (1 / (sD + sU - sQ) - 1 / sD) ^ 2 = (sQ - sU) ^ 2 / (sD ^ 2 * (sD + sU - sQ) ^ 2) := by
  field_simp
  ring

/-- The sQ-dependent factor of the photoemission satellite ratio, sQ²/(sD − sQ)², has the logarithmic slope 2·sD/(sD − sQ) with respect to sQ. -/
theorem photoemission_log_slope_in_core_hole_energy (sD sQ : ℝ) (hsD : 0 < sD) (hsQ : 0 < sQ) (hne : sQ ^ 2 / (sD - sQ) ^ 2 ≠ 0)
    (hne1 : (sD - sQ) ^ 2 ≠ 0) (hne2 : sD - sQ ≠ 0) :
    sQ * deriv (fun sQ ↦ sQ ^ 2 / (sD - sQ) ^ 2) sQ / (sQ ^ 2 / (sD - sQ) ^ 2) = 2 * sD / (sD - sQ) := by
  have hder : HasDerivAt (fun sQ ↦ sQ ^ 2 / (sD - sQ) ^ 2) _ sQ :=
    ((hasDerivAt_id' _).fun_pow 2).fun_div (((hasDerivAt_id' _).const_sub sD).fun_pow 2) hne1
  rw [hder.deriv]
  field_simp
  ring

/-- The sQ-dependent factor of the absorption satellite ratio, (sQ − sU)²/(sD + sU − sQ)², has the logarithmic slope 2·sQ·sD/((sQ − sU)·(sD + sU − sQ)) with respect to sQ. -/
theorem absorption_log_slope_in_core_hole_energy (sD sU sQ : ℝ) (hsD : 0 < sD) (hsU : 0 < sU) (hsQ : 0 < sQ)
    (hne : (sQ - sU) ^ 2 / (sD + sU - sQ) ^ 2 ≠ 0) (hne1 : (sD + sU - sQ) ^ 2 ≠ 0)
    (hne2 : (sQ - sU) * (sD + sU - sQ) ≠ 0) :
    sQ * deriv (fun sQ ↦ (sQ - sU) ^ 2 / (sD + sU - sQ) ^ 2) sQ / ((sQ - sU) ^ 2 / (sD + sU - sQ) ^ 2) = 2 * sQ * sD / ((sQ - sU) * (sD + sU - sQ)) := by
  have hder : HasDerivAt (fun sQ ↦ (sQ - sU) ^ 2 / (sD + sU - sQ) ^ 2) _ sQ :=
    (((hasDerivAt_id' _).sub_const sU).fun_pow 2).fun_div (((hasDerivAt_id' _).const_sub (sD + sU)).fun_pow 2) hne1
  rw [hder.deriv]
  grind

end ChargeTransferSatellitesInCorePhotoemission
